import Mathlib

/-!
# Time-dependent Hartree–Fock parameters of the 2s–2p excitation of Be

The 2s² → 2s2p excitation of Be is treated in time-dependent Hartree–Fock (TDHF) theory with a frozen 1s² core. The model's parameters are D, the 2p–2s orbital energy gap minus the direct 2s–2p Coulomb integral, and K, the 2s–2p exchange integral. With u = D + K, the squared singlet and triplet excitation energies are u(D + 3K) and D² − K². Here sa and ta are the singlet and triplet excitation energies; uf, Df and Kf are u, D and K inferred from them by formulas taken as hypotheses. In either spin channel, us is u, w0 the excitation energy, and Xw, Yw the excitation and de-excitation amplitudes, whose formulas are also assumed. In the polarisation propagator, w is the energy variable, taken real, and one excited state contributes poles at w0 and −w0 with residues xa and −ya.
-/

open Real

namespace TimeDependentHartreeFockParametersOf

/-- For positive xa, ya, w0 and w with w ≠ w0, multiplying one excited state's propagator term xa/(w − w0) − ya/(w + w0) by the energy w gives the constant xa − ya plus the pole terms w0·xa/(w − w0) and w0·ya/(w + w0). -/
theorem energy_times_propagator_pole_pair (xa ya w0 w : ℝ) (hxa : 0 < xa) (hya : 0 < ya) (hw0 : 0 < w0) (hw : 0 < w)
    (hne : w - w0 ≠ 0) :
    w * (xa / (w - w0) - ya / (w + w0)) = xa - ya + w0 * xa / (w - w0) + w0 * ya / (w + w0) := by
  field_simp
  ring

/-- For positive us and w0, the amplitudes Xw = (us + w0)/(2√(us·w0)) and Yw = (us − w0)/(2√(us·w0)) satisfy the TDHF normalisation Xw² − Yw² = 1. -/
theorem tdhf_amplitudes_normalised (us w0 Xw Yw : ℝ) (hus : 0 < us) (hw0 : 0 < w0) (eXw : Xw = (us + w0) / (2 * √(us * w0)))
    (eYw : Yw = (us - w0) / (2 * √(us * w0))) :
    Xw ^ 2 - Yw ^ 2 = 1 := by
  subst eYw eXw
  field_simp
  rw [Real.sq_sqrt (by positivity)]
  ring

/-- With the inferred parameters, the TDHF singlet expression (Df + Kf)(Df + 3Kf) equals the squared singlet excitation energy sa². -/
theorem inferred_parameters_reproduce_singlet_energy_sq (sa ta uf Df Kf : ℝ) (hsa : 0 < sa) (hta : 0 < ta) (euf : uf = √((sa ^ 2 + ta ^ 2) / 2))
    (eDf : Df = (sa ^ 2 + 3 * ta ^ 2) / (4 * uf)) (eKf : Kf = (sa ^ 2 - ta ^ 2) / (4 * uf)) :
    (Df + Kf) * (Df + 3 * Kf) = sa ^ 2 := by
  subst eKf eDf euf
  field_simp
  rw [Real.sq_sqrt (by positivity)]
  ring

/-- With the inferred parameters, the TDHF triplet expression Df² − Kf² equals the squared triplet excitation energy ta². -/
theorem inferred_parameters_reproduce_triplet_energy_sq (sa ta uf Df Kf : ℝ) (hsa : 0 < sa) (hta : 0 < ta) (euf : uf = √((sa ^ 2 + ta ^ 2) / 2))
    (eDf : Df = (sa ^ 2 + 3 * ta ^ 2) / (4 * uf)) (eKf : Kf = (sa ^ 2 - ta ^ 2) / (4 * uf)) :
    Df ^ 2 - Kf ^ 2 = ta ^ 2 := by
  subst eKf eDf euf
  field_simp
  rw [Real.sq_sqrt (by positivity)]
  ring

/-- For positive excitation energies, the derivative of uf = √((sa² + ta²)/2) with respect to the singlet energy sa, at fixed triplet energy, is sa/(2uf). -/
theorem deriv_u_wrt_singlet_energy (sa ta uf : ℝ) (hsa : 0 < sa) (hta : 0 < ta) (euf : uf = √((sa ^ 2 + ta ^ 2) / 2)) :
    deriv (fun sa ↦ √((sa ^ 2 + ta ^ 2) / 2)) sa = sa / (2 * uf) := by
  subst euf
  have hder : HasDerivAt (fun sa ↦ √((sa ^ 2 + ta ^ 2) / 2)) _ sa :=
    ((((hasDerivAt_id' _).fun_pow 2).add_const (ta ^ 2)).div_const 2).sqrt (by positivity)
  rw [hder.deriv]
  ring

/-- For positive excitation energies, the derivative of uf = √((sa² + ta²)/2) with respect to the triplet energy ta, at fixed singlet energy, is ta/(2uf). -/
theorem deriv_u_wrt_triplet_energy (sa ta uf : ℝ) (hsa : 0 < sa) (hta : 0 < ta) (euf : uf = √((sa ^ 2 + ta ^ 2) / 2)) :
    deriv (fun ta ↦ √((sa ^ 2 + ta ^ 2) / 2)) ta = ta / (2 * uf) := by
  subst euf
  have hder : HasDerivAt (fun ta ↦ √((sa ^ 2 + ta ^ 2) / 2)) _ ta :=
    ((((hasDerivAt_id' _).fun_pow 2).const_add (sa ^ 2)).div_const 2).sqrt (by positivity)
  rw [hder.deriv]
  ring

end TimeDependentHartreeFockParametersOf
